import Mathlib

/-!
# Ionisation of metal atoms diffusing across a plasma gap

Thermalised metal atoms diffuse in steady state across a plasma slab 0 < x < L, where x is the distance from the entry plane and L is the gap width. The diffusion coefficient D and the ionisation frequency nu per neutral atom are uniform, and ions do not recombine in the volume. A net neutral flux J0 enters at x = 0, and a substrate at x = L absorbs every neutral. With ℓ = √(D/nu), the neutral density is taken as

n(x) = (J0·ℓ/D)·sinh((L − x)/ℓ)/cosh(L/ℓ).

The symbol y denotes the dimensionless gap width L/ℓ. A fraction 1/cosh y of the net injected atoms reaches the substrate neutral, and the fraction P = 1 − 1/cosh y is ionised in the gap. The symbol w denotes the share of these ions that reaches the substrate. All parameters are positive.
-/

open Real

namespace IonisationOfMetalAtomsDiffusingAcross

/-- For the neutral density profile n, the diffusive flux −D·dn/dx at x = 0 equals the net injected flux J0. -/
theorem neutral_flux_at_entry_eq_injected_flux (L D nu J0 : ℝ) (hL : 0 < L) (hD : 0 < D) (hnu : 0 < nu) (hJ0 : 0 < J0) :
    (-D) * deriv (fun x ↦ J0 * √(D / nu) / D * sinh ((L - x) / √(D / nu)) / cosh (L / √(D / nu))) 0 = J0 := by
  have hder : HasDerivAt (fun x ↦ J0 * √(D / nu) / D * sinh ((L - x) / √(D / nu)) / cosh (L / √(D / nu))) _ 0 :=
    ((((hasDerivAt_id' _).const_sub L).div_const (√(D / nu))).sinh.const_mul (J0 * √(D / nu) / D)).div_const (cosh (L / √(D / nu)))
  rw [hder.deriv]
  field_simp
  ring

/-- The neutral density profile n is zero at the substrate, x = L. -/
theorem neutral_density_vanishes_at_substrate (L D nu J0 : ℝ) (hL : 0 < L) (hD : 0 < D) (hnu : 0 < nu) (hJ0 : 0 < J0) :
    J0 * √(D / nu) / D * sinh ((L - L) / √(D / nu)) / cosh (L / √(D / nu)) = 0 := by
  norm_num

/-- The ratio of the ion flux w·(1 − 1/cosh y) to the neutral flux 1/cosh y at the substrate, both in units of J0, equals w·(cosh y − 1). -/
theorem ion_to_neutral_flux_ratio_at_substrate (y w : ℝ) (hy : 0 < y) (hw : 0 < w) :
    w * (1 - 1 / cosh y) / (1 / cosh y) = w * (cosh y - 1) := by
  field_simp

end IonisationOfMetalAtomsDiffusingAcross
